import Mathlib

/-!
# Polarised neutron scattering from a paramagnet: isotope incoherence, polarisation ratios and counting time

Polarised neutrons scatter from an isotropic paramagnet between Bragg peaks, with magnetic, isotope-incoherent and nuclear-spin-incoherent cross-sections M, I, S. Each neutron enters the wrong spin channel with probability ε < 1/2.

In the variance identity, u, v are the scattering lengths of two randomly distributed isotopes with fractions y, 1−y. Elsewhere u = M/I and w = S/I. For polarisation along the scattering vector Q, (1−u−w/3)/(1+u+w) is the ideal scattered-to-incident polarisation ratio; for S = 0, (v+u)/(1+vu) is the measured non-flip/flip ratio, where v = (1−ε)/ε.

In the last theorem v = 1−2ε instead. XYZ analysis, with Q in the xy plane, estimates M as 2(SFx+SFy−2SFz)/v from measured spin-flip cross-sections. For S = 0 and independent Poisson counts, relative standard error δ requires K counts per unit cross-section per axis, where C = KMδ² = 4(7/2−ε+6ε/u)/v².
-/

open Real

namespace PolarisedNeutronScatteringFromAParamagnet

/-- For two isotopes with scattering lengths u and v and fractions y and 1−y, the mean square length minus the squared mean length equals y(1−y)(u−v)². -/
theorem two_isotope_scattering_length_variance (u v y : ℝ) (hu : 0 < u) (hv : 0 < v) (hy : 0 < y) :
    y * u ^ 2 + (1 - y) * v ^ 2 - (y * u + (1 - y) * v) ^ 2 = y * (1 - y) * (u - v) ^ 2 := by
  ring

/-- At fixed u = M/I, the derivative of the polarisation ratio (1−u−w/3)/(1+u+w) with respect to w = S/I at w = 0 is −2(2−u)/(3(1+u)²). -/
theorem polarisation_ratio_slope_at_zero_spin_incoherence (u : ℝ) (hu : 0 < u) (hne : 1 + u + 0 ≠ 0) :
    deriv (fun w ↦ (1 - u - w / 3) / (1 + u + w)) 0 = (-2) * (2 - u) / (3 * (1 + u) ^ 2) := by
  have hder : HasDerivAt (fun w ↦ (1 - u - w / 3) / (1 + u + w)) _ 0 :=
    (((hasDerivAt_id' _).div_const 3).const_sub (1 - u)).fun_div ((hasDerivAt_id' _).const_add (1 + u)) (by positivity)
  rw [hder.deriv]
  field_simp
  ring

/-- At fixed instrumental flipping ratio v, the derivative of the measured non-flip/flip ratio (v+u)/(1+vu) with respect to u = M/I at u = 0 is 1−v². -/
theorem flipping_ratio_slope_at_zero_magnetism (v : ℝ) (hv : 0 < v) (hne : 1 + v * 0 ≠ 0) :
    deriv (fun u ↦ (v + u) / (1 + v * u)) 0 = 1 - v ^ 2 := by
  have hder : HasDerivAt (fun u ↦ (v + u) / (1 + v * u)) _ 0 :=
    ((hasDerivAt_id' _).const_add v).fun_div (((hasDerivAt_id' _).const_mul v).const_add 1) (by positivity)
  rw [hder.deriv]
  ring

/-- With u = M/I and the wrong-channel probability written as ε = (1−v)/2, the counting factor C = 4(7/2−ε+6ε/u)/(1−2ε)² of the XYZ spin-flip estimate equals 12(1+1/u)/v² + (2−12/u)/v. -/
theorem xyz_counting_factor_in_terms_of_polarisation (u v : ℝ) (hu : 0 < u) (hv : 0 < v) (hne : (1 - 2 * ((1 - v) / 2)) ^ 2 ≠ 0) :
    4 * (7 / 2 - (1 - v) / 2 + 6 * ((1 - v) / 2) / u) / (1 - 2 * ((1 - v) / 2)) ^ 2 = 12 * (1 + 1 / u) / v ^ 2 + (2 - 12 / u) / v := by
  grind

end PolarisedNeutronScatteringFromAParamagnet
